import Mathlib

/-!
# Steady-state fluoride concentration in a water reclaim loop

An oxide-etch rinse draws a constant flow of feed water. A volume fraction x of the feed is reclaimed water; the rest is make-up water with fluoride mass concentration m. The rinse adds u to the concentration, and treatment of the spent water leaves the fraction q of its concentration. The streams mix fully, and m, u and q are independent of time, x and the feed concentration. One pass round the loop thus takes a feed concentration c to (1−x)m + xq(c+u). Cx denotes the steady feed concentration ((1−x)m + xqu)/(1−xq). Y stands for q(m+u)−m, treated as an independent parameter alongside m and q; e0, e1 and e2 are variations of m, Y and q, respectively. The theorems take all parameters and variations positive and assume 1−xq ≠ 0.
-/

open Real

namespace SteadyStateFluorideConcentrationInA

/-- The concentration Cx is unchanged by one pass through rinse, treatment and mixing with make-up water: Cx = (1−x)m + xq(Cx+u). -/
theorem steady_feed_is_fixed_point_of_loop (x q m u Cx : ℝ) (hx : 0 < x) (hq : 0 < q) (hm : 0 < m) (hu : 0 < u)
    (hne : 1 - x * q ≠ 0) (eCx : Cx = ((1 - x) * m + x * q * u) / (1 - x * q)) :
    Cx = (1 - x) * m + x * q * (Cx + u) := by
  subst eCx
  field_simp
  ring

/-- The steady feed concentration equals the make-up concentration m plus x(q(m+u)−m)/(1−xq). -/
theorem steady_feed_eq_makeup_plus_excess (x q m u Cx : ℝ) (hx : 0 < x) (hq : 0 < q) (hm : 0 < m) (hu : 0 < u)
    (hne : 1 - x * q ≠ 0) (eCx : Cx = ((1 - x) * m + x * q * u) / (1 - x * q)) :
    Cx = m + x * (q * (m + u) - m) / (1 - x * q) := by
  subst eCx
  field_simp
  ring

/-- The derivative of the steady feed concentration with respect to the reclaim fraction x is (q(m+u)−m)/(1−xq)². -/
theorem deriv_steady_feed_wrt_reclaim_fraction (x q m u : ℝ) (hx : 0 < x) (hq : 0 < q) (hm : 0 < m) (hu : 0 < u) (hne : 1 - x * q ≠ 0)
    (hne1 : (1 - x * q) ^ 2 ≠ 0) :
    deriv (fun x ↦ ((1 - x) * m + x * q * u) / (1 - x * q)) x = (q * (m + u) - m) / (1 - x * q) ^ 2 := by
  have hder : HasDerivAt (fun x ↦ ((1 - x) * m + x * q * u) / (1 - x * q)) _ x :=
    ((((hasDerivAt_id' _).const_sub 1).mul_const m).fun_add (((hasDerivAt_id' _).mul_const q).mul_const u)).fun_div (((hasDerivAt_id' _).mul_const q).const_sub 1) hne
  rw [hder.deriv]
  ring

/-- The excess Cx−m of the steady feed over the make-up concentration, divided by the reclaim fraction x, equals q(m+u)−m plus q times that excess. -/
theorem excess_per_reclaim_fraction_affine_in_excess (x q m u Cx : ℝ) (hx : 0 < x) (hq : 0 < q) (hm : 0 < m) (hu : 0 < u)
    (hne : 1 - x * q ≠ 0) (eCx : Cx = ((1 - x) * m + x * q * u) / (1 - x * q)) :
    (Cx - m) / x = q * (m + u) - m + q * (Cx - m) := by
  subst eCx
  field_simp
  ring

/-- In the steady state, the concentration q(Cx+u) of the treated water equals Cx/x + (1−1/x)m. -/
theorem treated_concentration_from_feed_and_makeup (x q m u Cx : ℝ) (hx : 0 < x) (hq : 0 < q) (hm : 0 < m) (hu : 0 < u)
    (hne : 1 - x * q ≠ 0) (eCx : Cx = ((1 - x) * m + x * q * u) / (1 - x * q)) :
    q * (Cx + u) = Cx / x + (1 - 1 / x) * m := by
  subst eCx
  grind

/-- At fixed x, q and u, the derivative of the steady feed concentration with respect to the make-up concentration m is (1−x)/(1−xq). -/
theorem deriv_steady_feed_wrt_makeup_concentration (x q m u : ℝ) (hx : 0 < x) (hq : 0 < q) (hm : 0 < m) (hu : 0 < u) (hne : 1 - x * q ≠ 0) :
    deriv (fun m ↦ ((1 - x) * m + x * q * u) / (1 - x * q)) m = (1 - x) / (1 - x * q) := by
  have hder : HasDerivAt (fun m ↦ ((1 - x) * m + x * q * u) / (1 - x * q)) _ m :=
    (((hasDerivAt_id' _).const_mul (1 - x)).add_const (x * q * u)).div_const (1 - x * q)
  rw [hder.deriv]
  ring

/-- At fixed x, m and u, the derivative of the steady feed concentration with respect to the fraction q left by treatment is x(Cx+u)/(1−xq). -/
theorem deriv_steady_feed_wrt_remaining_fraction (x q m u Cx : ℝ) (hx : 0 < x) (hq : 0 < q) (hm : 0 < m) (hu : 0 < u)
    (hne : 1 - x * q ≠ 0) (eCx : Cx = ((1 - x) * m + x * q * u) / (1 - x * q)) :
    deriv (fun q ↦ ((1 - x) * m + x * q * u) / (1 - x * q)) q = x * (Cx + u) / (1 - x * q) := by
  subst eCx
  have hder : HasDerivAt (fun q ↦ ((1 - x) * m + x * q * u) / (1 - x * q)) _ q :=
    ((((hasDerivAt_id' _).const_mul x).mul_const u).const_add ((1 - x) * m)).fun_div (((hasDerivAt_id' _).const_mul x).const_sub 1) hne
  rw [hder.deriv]
  field_simp
  ring

/-- At fixed x, q and m, the derivative of the steady feed concentration with respect to the concentration u added by the rinse is xq/(1−xq). -/
theorem deriv_steady_feed_wrt_rinse_increment (x q m u : ℝ) (hx : 0 < x) (hq : 0 < q) (hm : 0 < m) (hu : 0 < u) (hne : 1 - x * q ≠ 0) :
    deriv (fun u ↦ ((1 - x) * m + x * q * u) / (1 - x * q)) u = x * q / (1 - x * q) := by
  have hder : HasDerivAt (fun u ↦ ((1 - x) * m + x * q * u) / (1 - x * q)) _ u :=
    (((hasDerivAt_id' _).const_mul (x * q)).const_add ((1 - x) * m)).div_const (1 - x * q)
  rw [hder.deriv]
  ring

/-- At fixed x, the first-order change of the steady feed concentration m + xY/(1−xq) under variations e0, e1, e2 of m, Y, q, multiplied by (1−xq)², equals (1−xq)²·e0 + x(1−xq)·e1 + x²Y·e2. -/
theorem scaled_first_order_variation_of_steady_feed (x q m Y e0 e1 e2 : ℝ) (hx : 0 < x) (hq : 0 < q) (hm : 0 < m) (hY : 0 < Y) (he0 : 0 < e0)
    (he1 : 0 < e1) (he2 : 0 < e2) (hne : 1 - x * q ≠ 0) :
    (1 - x * q) ^ 2 * (e0 * deriv (fun m ↦ m + x * Y / (1 - x * q)) m + e1 * deriv (fun Y ↦ m + x * Y / (1 - x * q)) Y + e2 * deriv (fun q ↦ m + x * Y / (1 - x * q)) q) = (1 - x * q) ^ 2 * e0 + x * (1 - x * q) * e1 + x ^ 2 * Y * e2 := by
  have hder1 : HasDerivAt (fun m ↦ m + x * Y / (1 - x * q)) _ m :=
    (hasDerivAt_id' _).add_const (x * Y / (1 - x * q))
  have hder2 : HasDerivAt (fun Y ↦ m + x * Y / (1 - x * q)) _ Y :=
    (((hasDerivAt_id' _).const_mul x).div_const (1 - x * q)).const_add m
  have hder3 : HasDerivAt (fun q ↦ m + x * Y / (1 - x * q)) _ q :=
    ((hasDerivAt_const _ (x * Y)).fun_div (((hasDerivAt_id' _).const_mul x).const_sub 1) hne).const_add m
  rw [hder1.deriv, hder2.deriv, hder3.deriv]
  field_simp
  ring

end SteadyStateFluorideConcentrationInA
